import Mathlib

/-!
# Gas cushion under a descending disc

A flat disc of radius a descends at constant speed V towards a parallel, stationary flat surface. Gas of constant viscosity m fills the gap of height H between them and escapes at the rim, where the pressure is the ambient pressure P. The gap is thin, gas inertia is neglected, the gas does not slip on either surface, and it is ideal and isothermal.

The parameter S = 3·m·V·a²/(P·H³) is taken to be small. To leading order in S, the overpressure at distance r from the disc axis is 3·m·V·(a² − r²)/H³, so S is the central overpressure as a fraction of P. The outward volume flow per unit length of circumference is −H³/(12·m) times the derivative of the pressure with respect to r. The gap changes in time at the rate −V.
-/

open Real

namespace GasCushionUnderADescendingDisc

/-- As the gap H closes at speed V, the parameter S grows in time at the rate 3·V/H times S. -/
theorem pressure_parameter_growth_rate (H m a V P : ℝ) (hH : 0 < H) (hm : 0 < m) (ha : 0 < a) (hV : 0 < V) (hP : 0 < P) :
    (-V) * deriv (fun H ↦ 3 * m * V * a ^ 2 / (P * H ^ 3)) H = 3 * V / H * (3 * m * V * a ^ 2 / (P * H ^ 3)) := by
  have hder : HasDerivAt (fun H ↦ 3 * m * V * a ^ 2 / (P * H ^ 3)) _ H :=
    (hasDerivAt_const _ (3 * m * V * a ^ 2)).fun_div (((hasDerivAt_id' _).fun_pow 3).const_mul P) (by positivity)
  rw [hder.deriv]
  field_simp
  ring

/-- For the leading overpressure profile, the total volume flow of gas out through the rim equals π·a²·V, the rate at which the descending disc sweeps out volume. -/
theorem rim_outflow_eq_swept_volume_rate (H m a V : ℝ) (hH : 0 < H) (hm : 0 < m) (ha : 0 < a) (hV : 0 < V) :
    2 * π * a * ((-H ^ 3) / (12 * m)) * deriv (fun r ↦ 3 * m * V * (a ^ 2 - r ^ 2) / H ^ 3) a = π * a ^ 2 * V := by
  have hder : HasDerivAt (fun r ↦ 3 * m * V * (a ^ 2 - r ^ 2) / H ^ 3) _ a :=
    ((((hasDerivAt_id' _).fun_pow 2).const_sub (a ^ 2)).const_mul (3 * m * V)).div_const (H ^ 3)
  rw [hder.deriv]
  field_simp
  ring

end GasCushionUnderADescendingDisc
